import Mathlib

/-!
# Size distribution and counter response of particles in a recirculating deposition chamber

Titanium nitride particles are suspended in a well-mixed, steady-state chamber of volume V, with particle-free purge flow Q and flow S recirculated through a filter capturing a size-independent fraction η. The spherical particles nucleate at zero radius and do not merge, break up or stick to walls.

Here bs is the number nucleated per gas volume and time, gs the constant growth rate of the radius, and ts = V/(Q + ηS) the mean residence time. ns is the number of particles per unit gas volume and unit radius at radius r. Growth and removal balance as gs · d(ns)/dr = −ns/ts. A counter registers all particles above the threshold radius ds and none below; its reading, the distribution integrated above ds, is taken to be bs · ts · exp(−ds/(gs · ts)). The quantities r, bs, gs, ts and ds are positive.
-/

open Real

namespace SizeDistributionAndCounterResponseOf

/-- The size distribution ns = (bs/gs) · exp(−r/(gs · ts)) satisfies the steady balance between growth and removal: gs times its derivative with respect to the radius r equals −ns/ts. -/
theorem exponential_size_distribution_satisfies_steady_balance (r bs gs ts ns : ℝ) (hr : 0 < r) (hbs : 0 < bs) (hgs : 0 < gs) (hts : 0 < ts)
    (ens : ns = bs / gs * exp ((-r) / (gs * ts))) :
    gs * deriv (fun r ↦ bs / gs * exp ((-r) / (gs * ts))) r = (-ns) / ts := by
  subst ens
  have hder : HasDerivAt (fun r ↦ bs / gs * exp ((-r) / (gs * ts))) _ r :=
    ((hasDerivAt_id' _).fun_neg.div_const (gs * ts)).exp.const_mul (bs / gs)
  rw [hder.deriv]
  field_simp

/-- At fixed nucleation rate, growth rate and threshold radius, the residence time ts times the derivative with respect to ts of the logarithm of the counter reading bs · ts · exp(−ds/(gs · ts)) equals 1 + ds/(gs · ts). -/
theorem counter_reading_log_sensitivity_to_residence_time (bs gs ts ds : ℝ) (hbs : 0 < bs) (hgs : 0 < gs) (hts : 0 < ts) (hds : 0 < ds) :
    ts * deriv (fun ts ↦ log (bs * ts * exp ((-ds) / (gs * ts)))) ts = 1 + ds / (gs * ts) := by
  have hder : HasDerivAt (fun ts ↦ log (bs * ts * exp ((-ds) / (gs * ts)))) _ ts :=
    (((hasDerivAt_id' _).const_mul bs).fun_mul ((hasDerivAt_const _ (-ds)).fun_div ((hasDerivAt_id' _).const_mul gs) (by positivity)).exp).log (by positivity)
  rw [hder.deriv]
  field_simp
  ring

end SizeDistributionAndCounterResponseOf
